import Mathlib

/-!
# Slope fan on an ion-eroded surface with a quadratic erosion rate

Vertical ions erode a surface whose vertical erosion rate depends on the local slope alone. The slope p is counted positive where the surface descends towards larger x. The rate is taken as the quadratic H(p) = a1·p − p²/2, in scaled units, so a1 > 0 is the slope at which the rate peaks. The surface starts with an edge at x = 0; x > 0 is the horizontal distance to the right of this initial edge position, and tau > 0 is the time since erosion began. The slope is taken to have the fan form p = a1 + x/tau, and pf denotes its value at the given x and tau. The surface height is taken as −p·x − H(p)·tau with this slope.
-/

open Real

namespace SlopeFanOnAnIonEroded

/-- For the fan slope a1 + x/tau, the time derivative of the slope at fixed position equals the x-derivative of the erosion rate at fixed time. -/
theorem fan_slope_satisfies_conservation_law (x tau a1 : ℝ) (hx : 0 < x) (htau : 0 < tau) (ha1 : 0 < a1) :
    deriv (fun tau ↦ a1 + x / tau) tau = deriv (fun x ↦ a1 * (a1 + x / tau) - (a1 + x / tau) ^ 2 / 2) x := by
  have hder1 : HasDerivAt (fun tau ↦ a1 + x / tau) _ tau :=
    ((hasDerivAt_const _ x).fun_div (hasDerivAt_id' _) (by positivity)).const_add a1
  have hder2 : HasDerivAt (fun x ↦ a1 * (a1 + x / tau) - (a1 + x / tau) ^ 2 / 2) _ x :=
    ((((hasDerivAt_id' _).div_const tau).const_add a1).const_mul a1).fun_sub (((((hasDerivAt_id' _).div_const tau).const_add a1).fun_pow 2).div_const 2)
  rw [hder1.deriv, hder2.deriv]
  ring

/-- At fixed position, the time derivative of the fan's surface height is minus the erosion rate at the local slope pf. -/
theorem fan_height_falls_at_local_erosion_rate (x tau a1 pf : ℝ) (hx : 0 < x) (htau : 0 < tau) (ha1 : 0 < a1) (epf : pf = a1 + x / tau) :
    deriv (fun tau ↦ (-(a1 + x / tau)) * x - (a1 * (a1 + x / tau) - (a1 + x / tau) ^ 2 / 2) * tau) tau = -(a1 * pf - pf ^ 2 / 2) := by
  subst epf
  have hder : HasDerivAt (fun tau ↦ (-(a1 + x / tau)) * x - (a1 * (a1 + x / tau) - (a1 + x / tau) ^ 2 / 2) * tau) _ tau :=
    ((((hasDerivAt_const _ x).fun_div (hasDerivAt_id' _) (by positivity)).const_add a1).fun_neg.mul_const x).fun_sub ((((((hasDerivAt_const _ x).fun_div (hasDerivAt_id' _) (by positivity)).const_add a1).const_mul a1).fun_sub (((((hasDerivAt_const _ x).fun_div (hasDerivAt_id' _) (by positivity)).const_add a1).fun_pow 2).div_const 2)).fun_mul (hasDerivAt_id' _))
  rw [hder.deriv]
  grind

end SlopeFanOnAnIonEroded
